import Mathlib

/-!
# Variance of the surface concentration in a relaxed diffusion–uptake coupling with correlated noise

A model of electroless nickel plating passes a stabiliser's surface concentration between a steady diffusion solver and a stochastic uptake model. The stabiliser, with bulk concentration cb and diffusivity dif, crosses a layer of thickness lay. Its mean uptake flux is kk times the surface concentration, whose noise-free fixed point is cs. The Damköhler number is d = kk·lay/dif.

With relaxation factor om, each exchange turns the deviation e from cs into A·e + om·ξ, where A = 1 − om·(1+d). The noise ξ (flux noise times −lay/dif) has zero mean and standard deviation s. For |A| < 1, the stationary variances of e are taken as premises. Independent noise gives om²·s²/(1−A²), whose closed form is Vw. Noise of which a fraction r survives each exchange (correlation rᵐ at lag m, |r| < 1) gives Vc = Vw·(1+A·r)/(1−A·r).
-/

open Real

namespace VarianceOfTheSurfaceConcentrationIn

/-- At the surface concentration cs = cb/(1 + kk·lay/dif), the diffusive flux through the layer, dif·(cb − cs)/lay, equals the mean uptake flux kk·cs. -/
theorem diffusive_flux_equals_uptake_at_fixed_point (cb kk dif lay cs : ℝ) (hcb : 0 < cb) (hkk : 0 < kk) (hdif : 0 < dif) (hlay : 0 < lay)
    (ecs : cs = cb / (1 + kk * lay / dif)) :
    dif * (cb - cs) / lay = kk * cs := by
  subst ecs
  field_simp
  ring

/-- With A = 1 − om·(1 + d) and nonzero denominators, the variance for independent noise, om²·s²/(1 − A²), equals Vw = om·s²/((1 + d)·(2 − om·(1 + d))). -/
theorem independent_noise_variance_closed_form (om d s A Vw : ℝ) (hom : 0 < om) (hd : 0 < d) (hs : 0 < s)
    (hne : (1 + d) * (2 - om * (1 + d)) ≠ 0) (hne1 : 1 - A ^ 2 ≠ 0)
    (eA : A = 1 - om * (1 + d)) (eVw : Vw = om * s ^ 2 / ((1 + d) * (2 - om * (1 + d)))) :
    om ^ 2 * s ^ 2 / (1 - A ^ 2) = Vw := by
  subst eVw eA
  grind

/-- The derivative of the correlated-noise variance Vw·(1 + A·r)/(1 − A·r) with respect to the surviving fraction r, taken at r = 0, is 2·A·Vw. -/
theorem variance_slope_at_zero_noise_correlation (om d s A Vw : ℝ) (hom : 0 < om) (hd : 0 < d) (hs : 0 < s)
    (hne : (1 + d) * (2 - om * (1 + d)) ≠ 0) (hne1 : 1 - (1 - om * (1 + d)) * 0 ≠ 0)
    (eA : A = 1 - om * (1 + d)) (eVw : Vw = om * s ^ 2 / ((1 + d) * (2 - om * (1 + d)))) :
    deriv (fun r ↦ om * s ^ 2 / ((1 + d) * (2 - om * (1 + d))) * (1 + (1 - om * (1 + d)) * r) / (1 - (1 - om * (1 + d)) * r)) 0 = 2 * A * Vw := by
  subst eVw eA
  have hder : HasDerivAt (fun r ↦ om * s ^ 2 / ((1 + d) * (2 - om * (1 + d))) * (1 + (1 - om * (1 + d)) * r) / (1 - (1 - om * (1 + d)) * r)) _ 0 :=
    ((((hasDerivAt_id' _).const_mul (1 - om * (1 + d))).const_add 1).const_mul (om * s ^ 2 / ((1 + d) * (2 - om * (1 + d))))).fun_div (((hasDerivAt_id' _).const_mul (1 - om * (1 + d))).const_sub 1) (by positivity)
  rw [hder.deriv]
  ring

/-- For a positive surviving fraction r with A·r ≠ 1, the correlated-noise variance Vc minus its first-order approximation Vw·(1 + 2·A·r) is exactly 2·Vw·A²·r²/(1 − A·r). -/
theorem variance_remainder_beyond_first_order_in_correlation (om d r s A Vw Vc : ℝ) (hom : 0 < om) (hd : 0 < d) (hr : 0 < r) (hs : 0 < s)
    (hne : (1 + d) * (2 - om * (1 + d)) ≠ 0) (hne1 : 1 - A * r ≠ 0)
    (eA : A = 1 - om * (1 + d)) (eVw : Vw = om * s ^ 2 / ((1 + d) * (2 - om * (1 + d))))
    (eVc : Vc = Vw * (1 + A * r) / (1 - A * r)) :
    Vc - Vw * (1 + 2 * A * r) = 2 * Vw * A ^ 2 * r ^ 2 / (1 - A * r) := by
  subst eVc eVw eA
  field_simp
  ring

end VarianceOfTheSurfaceConcentrationIn
